import Mathlib

/-!
# Thermal impedance recursion for a cosine mode in a layered stack

Heat flows steadily down through homogeneous, isotropic layers with adiabatic side walls. Temperature and flux are continuous between layers. For a lateral cosine mode of wavenumber q, the impedance is the temperature-rise amplitude θ divided by the downward flux amplitude k·dθ/dz.

In one layer, k is the conductivity, d the thickness, z the height above its bottom, and B and f the impedance and flux amplitude at its bottom. The profile is taken as θ(z) = f·(B·cosh(qz) + sinh(qz)/(kq)). Zt is the recursion value Z₀(B + Z₀t)/(Z₀ + Bt), with Z₀ = 1/(kq) and t = tanh(qd).

In a three-layer stack on an isothermal base, numbered from the top (1) to the bottom (3), a1, a2, a3 stand for each layer's 1/(kq), s1, s2, s3 for its tanh(qd), and g1, g2, g3 for the impedance at its top. All parameters are positive.
-/

open Real

namespace ThermalImpedanceRecursionForACosine

/-- At the bottom of the layer, z = 0, the temperature profile equals the bottom impedance B times the bottom flux amplitude f. -/
theorem bottom_temperature_eq_impedance_mul_flux (q k B f : ℝ) (hq : 0 < q) (hk : 0 < k) (hB : 0 < B) (hf : 0 < f) :
    f * (B * cosh (q * 0) + sinh (q * 0) / (k * q)) = B * f := by
  simp
  ring

/-- At the top of the layer, z = d, the temperature amplitude θ divided by the flux amplitude k·dθ/dz equals the recursion value Zt, provided that this flux amplitude is nonzero. -/
theorem top_impedance_eq_recursion_value (q d k B f Zt : ℝ) (hq : 0 < q) (hd : 0 < d) (hk : 0 < k) (hB : 0 < B) (hf : 0 < f)
    (hne : k * deriv (fun z ↦ f * (B * cosh (q * z) + sinh (q * z) / (k * q))) d ≠ 0)
    (eZt : Zt = 1 / (k * q) * (B + tanh (q * d) / (k * q)) / (1 / (k * q) + B * tanh (q * d))) :
    f * (B * cosh (q * d) + sinh (q * d) / (k * q)) / (k * deriv (fun z ↦ f * (B * cosh (q * z) + sinh (q * z) / (k * q))) d) = Zt := by
  subst eZt
  have hder : HasDerivAt (fun z ↦ f * (B * cosh (q * z) + sinh (q * z) / (k * q))) _ d :=
    ((((hasDerivAt_id' _).const_mul q).cosh.const_mul B).fun_add (((hasDerivAt_id' _).const_mul q).sinh.div_const (k * q))).const_mul f
  rw [hder.deriv]
  simp only [Real.sinh_eq, Real.cosh_eq, Real.tanh_eq_sinh_div_cosh]
  field_simp
  ring

/-- Starting from g3 = a3·s3 for the layer on the isothermal base and applying the recursion through layers 2 and 1 gives the stated closed form for the impedance g1 at the top of the stack. -/
theorem three_layer_recursion_eq_closed_form (a1 a2 a3 s1 s2 s3 g3 g2 g1 : ℝ) (ha1 : 0 < a1) (ha2 : 0 < a2) (ha3 : 0 < a3)
    (hs1 : 0 < s1) (hs2 : 0 < s2) (hs3 : 0 < s3) (eg3 : g3 = a3 * s3)
    (eg2 : g2 = a2 * (g3 + a2 * s2) / (a2 + g3 * s2))
    (eg1 : g1 = a1 * (g2 + a1 * s1) / (a1 + g2 * s1)) :
    g1 = (a1 * s1 + a2 * s2 + a3 * s3 + a1 * a3 / a2 * s1 * s2 * s3) / (1 + a2 / a1 * s1 * s2 + a3 / a1 * s1 * s3 + a3 / a2 * s2 * s3) := by
  subst eg1 eg2 eg3
  field_simp
  ring

end ThermalImpedanceRecursionForACosine
